import Mathlib

/-!
# Mixing angle and gap of a two-level system with exponentially switched coupling

Two levels with energies 0 and Ds > 0 are coupled by the off-diagonal matrix element g = v·exp(es·t), where v > 0, es > 0 is the switching rate and ħ = 1. The instantaneous eigenvalues are separated by Oms = √(Ds² + 4g²), and the eigenvectors are rotated from the unperturbed states by the mixing angle θ = arctan(2g/Ds)/2. Since dg/dt = es·g, the turning rate dθ/dt is es·g·dθ/dg; thdot denotes the expression es·g·Ds/Oms².

An example is a nearly free electron near a zone face, with the electron mass also set to 1, so that a plane wave of wave number k has kinetic energy k²/2. The lattice potential couples the waves k and k − Gs, where Gs is the length of a reciprocal lattice vector. The wave number k = Gs/2 − qs lies a distance qs inside the zone face.
-/

open Real

namespace MixingAngleAndGapOfA

/-- The derivative of the mixing angle arctan(2g/Ds)/2 with respect to the coupling g, multiplied by es·g, equals es·g·Ds/Oms². -/
theorem mixing_angle_turning_rate (g Ds es Oms thdot : ℝ) (hg : 0 < g) (hDs : 0 < Ds) (hes : 0 < es)
    (eOms : Oms = √(Ds ^ 2 + 4 * g ^ 2)) (ethdot : thdot = es * g * Ds / Oms ^ 2) :
    es * g * deriv (fun g ↦ arctan (2 * g / Ds) / 2) g = thdot := by
  subst ethdot eOms
  have hder : HasDerivAt (fun g ↦ arctan (2 * g / Ds) / 2) _ g :=
    (((hasDerivAt_id' _).const_mul 2).div_const Ds).arctan.div_const 2
  rw [hder.deriv]
  field_simp
  rw [Real.sq_sqrt (by positivity)]
  ring

/-- For k = Gs/2 − qs, the kinetic energy of the plane wave k − Gs exceeds that of the plane wave k by Gs·qs, in units with ħ and the electron mass equal to 1. -/
theorem kinetic_energy_gap_near_zone_face (Gs qs : ℝ) (hGs : 0 < Gs) (hqs : 0 < qs) :
    ((Gs / 2 - qs - Gs) ^ 2 - (Gs / 2 - qs) ^ 2) / 2 = Gs * qs := by
  ring

end MixingAngleAndGapOfA
